import Mathlib

/-!
# Kanamori screening at the band edge of the fcc Hubbard model

Consider a Hubbard model at zero temperature with repulsion U > 0 (Us). Keeping particle-particle ladders, and letting a pair of zero total momentum and energy represent all pairs, gives U_eff = U − UG₀U_eff. Here G₀ (Gs) is ∫ N(E) dE/(2E) over empty states E > E_F, N is the density of states per site and spin, and energies, including the Fermi energy E_F (Ef), are measured from the band bottom.

On the fcc lattice with nearest-neighbour hopping element t > 0, cube edge a and (x, y, z) = ka/2 for wave vector k, the band is ε = 4t(1 + cos x cos y + cos y cos z + cos z cos x). For E_F ≪ t, with L = ln(64t/E_F) (Ls), the band-edge forms N(E_F) = 3L/(8π²t) and G₀ = (3L²/π² − 1)/(32t) are taken as given.
-/

open Real

namespace KanamoriScreeningAtTheBandEdge

/-- For positive U and G₀, the screened interaction U_eff = U/(1 + UG₀) satisfies the ladder equation U_eff = U − UG₀U_eff. -/
theorem screened_interaction_solves_ladder_equation (Us Gs : ℝ) (hUs : 0 < Us) (hGs : 0 < Gs) :
    Us / (1 + Us * Gs) = Us - Us * Gs * (Us / (1 + Us * Gs)) := by
  field_simp
  ring

/-- The fcc band energy is zero at x = 0, y = π for every z. -/
theorem fcc_band_energy_vanishes_along_line (z t : ℝ) (ht : 0 < t) :
    4 * t * (1 + cos 0 * cos π + cos π * cos z + cos z * cos 0) = 0 := by
  norm_num

/-- For E_F > 0, the derivative of the band-edge form G₀ = (3L²/π² − 1)/(32t) with respect to E_F, where L = ln(64t/E_F), equals −N(E_F)/(2E_F) with N(E_F) = 3L/(8π²t). -/
theorem band_edge_pair_integral_deriv_fermi_energy (t Ef : ℝ) (ht : 0 < t) (hEf : 0 < Ef) :
    deriv (fun Ef ↦ (3 * (log (64 * t / Ef)) ^ 2 / π ^ 2 - 1) / (32 * t)) Ef = (-3) * log (64 * t / Ef) / (8 * π ^ 2 * t) / (2 * Ef) := by
  have hder : HasDerivAt (fun Ef ↦ (3 * (log (64 * t / Ef)) ^ 2 / π ^ 2 - 1) / (32 * t)) _ Ef :=
    (((((((hasDerivAt_const _ (64 * t)).fun_div (hasDerivAt_id' _) (by positivity)).log (by positivity)).fun_pow 2).const_mul 3).div_const (π ^ 2)).sub_const 1).div_const (32 * t)
  rw [hder.deriv]
  field_simp
  ring

/-- For L > 0 with 3L² ≠ π², the ratio N(E_F)/G₀ of the band-edge forms equals 12L/(3L² − π²). -/
theorem band_edge_density_of_states_over_pair_integral (t Ls : ℝ) (ht : 0 < t) (hLs : 0 < Ls) (hne : (3 * Ls ^ 2 / π ^ 2 - 1) / (32 * t) ≠ 0)
    (hne1 : 3 * Ls ^ 2 - π ^ 2 ≠ 0) :
    3 * Ls / (8 * π ^ 2 * t) / ((3 * Ls ^ 2 / π ^ 2 - 1) / (32 * t)) = 12 * Ls / (3 * Ls ^ 2 - π ^ 2) := by
  field_simp
  ring

end KanamoriScreeningAtTheBandEdge
